import Mathlib

/-!
# Wilson fermions: doubler masses and the rest energy at small mass

A free Dirac field of mass m lives on a four-dimensional hypercubic Euclidean lattice of spacing a, with ħ = c = 1. With symmetric differences and a Wilson term, its Dirac operator D satisfies aD = i ∑ γ_ν sin k_ν + M(k), where k = pa is the dimensionless momentum and M(k) = mu + r(4 − ∑ cos k_ν). Here mu = ma is the dimensionless mass and r is the Wilson parameter. At a corner of the Brillouin zone, where each k_ν is 0 or π, M/a is the mass parameter of the corresponding fermion species. The corners other than k = 0 are the doublers.

At zero spatial momentum and k₄ = iε, the propagator's pole on the branch through ε = mu = 0 lies at ε = log((mu + r + √(1 + 2·mu·r + mu²))/(1 + r)), so ε/a is the rest energy. These expressions for M and ε are taken as given.
-/

open Real

namespace WilsonFermionsDoublerMassesAndThe

/-- For positive mu and r, the dimensionless mass term M at the corner k = (π, 0, 0, 0) equals mu + 2r. -/
theorem doubler_mass_one_component_pi (mu r : ℝ) (hmu : 0 < mu) (hr : 0 < r) :
    mu + r * (4 - cos π - cos 0 - cos 0 - cos 0) = mu + 2 * r := by
  simp
  ring

/-- For positive mu and r, the dimensionless mass term M at the corner k = (π, π, π, 0) equals mu + 6r. -/
theorem doubler_mass_three_components_pi (mu r : ℝ) (hmu : 0 < mu) (hr : 0 < r) :
    mu + r * (4 - cos π - cos π - cos π - cos 0) = mu + 6 * r := by
  simp
  ring

/-- For any fixed Wilson parameter r > 0, the derivative of the dimensionless rest energy ε with respect to the dimensionless mass mu equals 1 at mu = 0. -/
theorem rest_energy_has_unit_slope_at_zero_mass (r : ℝ) (hr : 0 < r) :
    deriv (fun mu ↦ log ((mu + r + √(1 + 2 * mu * r + mu ^ 2)) / (1 + r))) 0 = 1 := by
  have hder : HasDerivAt (fun mu ↦ log ((mu + r + √(1 + 2 * mu * r + mu ^ 2)) / (1 + r))) _ 0 :=
    ((((hasDerivAt_id' _).add_const r).fun_add ((((((hasDerivAt_id' _).const_mul 2).mul_const r).const_add 1).fun_add ((hasDerivAt_id' _).fun_pow 2)).sqrt (by positivity))).div_const (1 + r)).log (by positivity)
  rw [hder.deriv]
  grind

end WilsonFermionsDoublerMassesAndThe
